import Mathlib

/-!
# Free curvature and layer field of a series bimorph

Two equal, perfectly bonded piezoelectric layers, poled in opposite directions, form a slender cantilever of width w and total thickness t. The voltage V spans both layers, so V/t is the mean field in each. The response is linear and static, the electrodes have no stiffness, and the only stress is the one along the beam. d is the magnitude of the piezoelectric coefficient d₃₁, s the elastic compliance s₁₁ at constant field, and ep the permittivity ε₃₃ at constant stress. For a uniform field in each layer, B is the bending stiffness (moment per curvature) and Ma the magnitude of the piezoelectric moment. cu is the curvature of the beam, and z is the position along the thickness, measured from the midplane; the upper layer, at z > 0, is the one that the voltage expands.
-/

open Real

namespace FreeCurvatureAndLayerFieldOf

/-- For a uniform field V/t in each layer, the ratio of piezoelectric moment to bending stiffness, which is the curvature of the unloaded beam, equals 3d(V/t)/t. -/
theorem free_curvature_of_series_bimorph (t w s d V B Ma : ℝ) (ht : 0 < t) (hw : 0 < w) (hs : 0 < s) (hd : 0 < d) (hV : 0 < V)
    (eB : B = w * t ^ 3 / (12 * s)) (eMa : Ma = w * t ^ 2 * d * (V / t) / (4 * s)) :
    Ma / B = 3 * d * (V / t) / t := by
  subst eMa eB
  field_simp
  ring

/-- For a field in the upper layer that varies linearly about V/t with the slope −d·cu/(s·ep·(1 − d²/(s·ep))), the piezoelectric and dielectric parts of the electric displacement have opposite derivatives with respect to z. -/
theorem displacement_gradients_cancel_in_upper_layer (t s d ep V cu z : ℝ) (ht : 0 < t) (hs : 0 < s) (hd : 0 < d) (hep : 0 < ep) (hV : 0 < V)
    (hcu : 0 < cu) (hne : s * ep * (1 - d ^ 2 / (s * ep)) ≠ 0) :
    deriv (fun z ↦ d * ((cu * z - d * (V / t - d * cu / (s * ep * (1 - d ^ 2 / (s * ep))) * (z - t / 4))) / s)) z = -deriv (fun z ↦ ep * (V / t - d * cu / (s * ep * (1 - d ^ 2 / (s * ep))) * (z - t / 4))) z := by
  have hder1 : HasDerivAt (fun z ↦ d * ((cu * z - d * (V / t - d * cu / (s * ep * (1 - d ^ 2 / (s * ep))) * (z - t / 4))) / s)) _ z :=
    ((((hasDerivAt_id' _).const_mul cu).fun_sub (((((hasDerivAt_id' _).sub_const (t / 4)).const_mul (d * cu / (s * ep * (1 - d ^ 2 / (s * ep))))).const_sub (V / t)).const_mul d)).div_const s).const_mul d
  have hder2 : HasDerivAt (fun z ↦ ep * (V / t - d * cu / (s * ep * (1 - d ^ 2 / (s * ep))) * (z - t / 4))) _ z :=
    ((((hasDerivAt_id' _).sub_const (t / 4)).const_mul (d * cu / (s * ep * (1 - d ^ 2 / (s * ep))))).const_sub (V / t)).const_mul ep
  rw [hder1.deriv, hder2.deriv]
  grind

end FreeCurvatureAndLayerFieldOf
